import Mathlib

/-!
# Gold uptake in silicon controlled by dislocation sinks

Interstitial gold, held at its equilibrium concentration, enters silicon lattice sites by the kick-out reaction, which obeys mass action and releases one self-interstitial per atom. Straight parallel dislocations are the only sinks. Each absorbs at the capture radius rs, where self-interstitials are at equilibrium, and lies in a cylindrical cell of outer radius Rs with no flux through its outer boundary. With self-interstitial diffusivity D and uniform production rate g per unit volume, the steady excess concentration at radius r is g/(2D)·[Rs² ln(r/rs) − (r² − rs²)/2].

The filling u is the substitutional gold concentration divided by its equilibrium value. Neglecting storage of self-interstitials, it obeys u du/(1 − u) = dt/τ, where t is time and τ is the filling time constant. Starting from u = 0, the filling law is −u − ln(1 − u) = t/τ. In the theorems, log is the natural logarithm.
-/

open Real

namespace GoldUptakeInSiliconControlledBy

/-- The expression for the steady excess concentration of self-interstitials around a dislocation is zero at the capture radius r = rs. -/
theorem excess_profile_vanishes_at_capture_radius (Rs rs g D : ℝ) (hRs : 0 < Rs) (hrs : 0 < rs) (hg : 0 < g) (hD : 0 < D) :
    g / (2 * D) * (Rs ^ 2 * log (rs / rs) - (rs ^ 2 - rs ^ 2) / 2) = 0 := by
  norm_num

/-- For a filling u > 0 with u ≠ 1, the derivative of −u − log(1 − u) with respect to u is u/(1 − u), the factor multiplying du in the separated rate equation. -/
theorem derivative_of_filling_law_left_side (u : ℝ) (hu : 0 < u) (hne : 1 - u ≠ 0) :
    deriv (fun u ↦ (-u) - log (1 - u)) u = u / (1 - u) := by
  have hder : HasDerivAt (fun u ↦ (-u) - log (1 - u)) _ u :=
    (hasDerivAt_id' _).fun_neg.fun_sub (((hasDerivAt_id' _).const_sub 1).log hne)
  rw [hder.deriv]
  field_simp
  ring

end GoldUptakeInSiliconControlledBy
